import Mathlib

/-!
# Photon statistics of a condensate coupled to a finite reservoir of emitters

A cavity mode exchanges quanta with Mr two-level emitters in equilibrium at temperature T. The total excitation X, photons plus excited emitters, is fixed. With Δ the mode's detuning from the zero-phonon line and δ = ħΔ/kT, put pp = exp(δ)/(1 + exp(δ)). The excess excitation is nz = X − Mr·pp, so X = pp·Mr + nz. The symbol y is the unscaled photon number, treated as real. Boltzmann weights give the ratio of neighbouring photon-number probabilities, taken here as a premise:

P(y + 1)/P(y) = (1 − pp)(X − y)/[pp(Mr − X + y + 1)].

The effective reservoir size is Mr·pp·(1 − pp). At excited fraction f, the emitters' chemical potential is μ = ħω₀ + kT·log(f/(1 − f)), where ħω₀ is the zero-phonon energy. In the derivative, the bound variable pp stands for f, evaluated at f = pp.
-/

open Real

namespace PhotonStatisticsOfACondensateCoupled

/-- For positive Mr, nz and pp, the numerator and the denominator of the ratio of neighbouring photon-number probabilities are equal when the photon number is set to the real value nz − pp. -/
theorem ratio_numerator_eq_denominator_at_excess_minus_p (Mr nz pp : ℝ) (hMr : 0 < Mr) (hnz : 0 < nz) (hpp : 0 < pp) :
    (1 - pp) * (pp * Mr + nz - (nz - pp)) = pp * (Mr - (pp * Mr + nz) + (nz - pp) + 1) := by
  ring

/-- The derivative of log(f/(1 − f)), the term of μ/kT that depends on the excited fraction f, with respect to f is 1/(pp(1 − pp)) at f = pp, for positive pp ≠ 1. -/
theorem deriv_log_population_ratio (pp : ℝ) (hpp : 0 < pp) (hne : 1 - pp ≠ 0) (hne1 : pp * (1 - pp) ≠ 0) :
    deriv (fun pp ↦ log (pp / (1 - pp))) pp = 1 / (pp * (1 - pp)) := by
  have hder : HasDerivAt (fun pp ↦ log (pp / (1 - pp))) _ pp :=
    ((hasDerivAt_id' _).fun_div ((hasDerivAt_id' _).const_sub 1) hne).log (by positivity)
  rw [hder.deriv]
  field_simp
  ring

/-- For positive y, Mr, nz and pp and nonzero denominators, the ratio of neighbouring photon-number probabilities equals [1 − (1 − pp)(y − nz)/M_eff]/[1 + pp(y − nz + 1)/M_eff], where M_eff = Mr·pp·(1 − pp) is the effective reservoir size. -/
theorem probability_ratio_in_terms_of_effective_reservoir_size (y Mr nz pp : ℝ) (hy : 0 < y) (hMr : 0 < Mr) (hnz : 0 < nz) (hpp : 0 < pp)
    (hne : pp * (Mr - pp * Mr - nz + y + 1) ≠ 0)
    (hne1 : 1 + pp * (y - nz + 1) / (Mr * pp * (1 - pp)) ≠ 0) (hne2 : Mr * pp * (1 - pp) ≠ 0) :
    (1 - pp) * (pp * Mr + nz - y) / (pp * (Mr - pp * Mr - nz + y + 1)) = (1 - (1 - pp) * (y - nz) / (Mr * pp * (1 - pp))) / (1 + pp * (y - nz + 1) / (Mr * pp * (1 - pp))) := by
  grind

end PhotonStatisticsOfACondensateCoupled
